import Mathlib

/-!
# Effective-medium model of a conducting film with openings

A thin NiGe film has insulating openings over an area fraction f. In the effective-medium model, each region, film or opening, is a disk of radius a and sheet conductance si in a uniform sheet with the effective sheet conductance se of the whole film. Far from the disk the electric field is E0. With r the distance from the disk's centre and th the polar angle from the direction of E0, the potential is −(2·se·E0/(si + se))·r·cos th inside the disk and (−E0·r + a²·E0·(si − se)/((si + se)·r))·cos th outside.

If the germanide displaced from the openings thickens the remaining film uniformly at fixed resistivity, the model gives (1 − f)/(1 − 2f), for f < 1/2, as the ratio of the film's sheet resistance to that of the closed film.
-/

open Real

namespace EffectiveMediumModelOfAConducting

/-- At the rim of the disk, the potentials inside and outside are equal. -/
theorem potential_continuous_at_disk_rim (a th E0 si se : ℝ) (ha : 0 < a) (hth : 0 < th) (hE0 : 0 < E0) (hsi : 0 < si)
    (hse : 0 < se) :
    (-(2 * se * E0 / (si + se))) * a * cos th = ((-E0) * a + a ^ 2 * E0 * (si - se) / (si + se) / a) * cos th := by
  field_simp
  ring

/-- At the rim of the disk, sheet conductance times the radial derivative of the potential is the same inside and outside, so the radial current is continuous. -/
theorem radial_current_continuous_at_disk_rim (a th E0 si se : ℝ) (ha : 0 < a) (hth : 0 < th) (hE0 : 0 < E0) (hsi : 0 < si)
    (hse : 0 < se) :
    si * deriv (fun r ↦ (-(2 * se * E0 / (si + se))) * r * cos th) a = se * deriv (fun r ↦ ((-E0) * r + a ^ 2 * E0 * (si - se) / (si + se) / r) * cos th) a := by
  have hder1 : HasDerivAt (fun r ↦ (-(2 * se * E0 / (si + se))) * r * cos th) _ a :=
    ((hasDerivAt_id' _).const_mul (-(2 * se * E0 / (si + se)))).mul_const (cos th)
  have hder2 : HasDerivAt (fun r ↦ ((-E0) * r + a ^ 2 * E0 * (si - se) / (si + se) / r) * cos th) _ a :=
    (((hasDerivAt_id' _).const_mul (-E0)).fun_add ((hasDerivAt_const _ (a ^ 2 * E0 * (si - se) / (si + se))).fun_div (hasDerivAt_id' _) (by positivity))).mul_const (cos th)
  rw [hder1.deriv, hder2.deriv]
  field_simp
  ring

/-- The sheet resistance ratio (1 − f)/(1 − 2f) can be written as 1 + f/(1 − 2f). -/
theorem sheet_resistance_ratio_eq_one_add (f : ℝ) (hf : 0 < f) (hne : 1 - 2 * f ≠ 0) :
    1 + f / (1 - 2 * f) = (1 - f) / (1 - 2 * f) := by
  grind

end EffectiveMediumModelOfAConducting
